import Mathlib

/-!
# Coverages of a D-covered surface under an H-atom beam

H atoms strike a surface at a constant rate φ per site. Each site is empty or holds one H or D atom. An atom striking an empty site sticks with probability sk; one striking a filled site abstracts the adsorbed atom with probability pa, leaving the site empty. Thermal desorption is absent. The variable u = φt is dimensionless time, and all derivatives are with respect to u. Coverages are fractions of all sites: th is the total coverage, th0 its starting value, and thH the H coverage for an initially full D layer, whose D coverage is exp(−pa·u). With an isotope effect, pd and ph are the abstraction probabilities for adsorbed D and H, the D coverage is exp(−pd·u), thi is the total coverage, and ampl is the coefficient of exp(−pd·u) in thi. The probabilities, th0 and u are taken positive.
-/

open Real

namespace CoveragesOfADCoveredSurface

/-- The total coverage th = sk/(sk + pa) + (th0 − sk/(sk + pa))·exp(−(sk + pa)·u) satisfies d(th)/du = sk·(1 − th) − pa·th, which is sticking on empty sites minus abstraction from filled sites. -/
theorem total_coverage_satisfies_rate_equation (sk pa th0 u th : ℝ) (hsk : 0 < sk) (hpa : 0 < pa) (hth0 : 0 < th0) (hu : 0 < u)
    (eth : th = sk / (sk + pa) + (th0 - sk / (sk + pa)) * exp ((-(sk + pa)) * u)) :
    deriv (fun u ↦ sk / (sk + pa) + (th0 - sk / (sk + pa)) * exp ((-(sk + pa)) * u)) u = sk * (1 - th) - pa * th := by
  subst eth
  have hder : HasDerivAt (fun u ↦ sk / (sk + pa) + (th0 - sk / (sk + pa)) * exp ((-(sk + pa)) * u)) _ u :=
    (((hasDerivAt_id' _).const_mul (-(sk + pa))).exp.const_mul (th0 - sk / (sk + pa))).const_add (sk / (sk + pa))
  rw [hder.deriv]
  field_simp
  ring

/-- At u = 0 the expression for the total coverage equals the starting coverage th0. -/
theorem total_coverage_initial_value (sk pa th0 : ℝ) (hsk : 0 < sk) (hpa : 0 < pa) (hth0 : 0 < th0) :
    sk / (sk + pa) + (th0 - sk / (sk + pa)) * exp ((-(sk + pa)) * 0) = th0 := by
  norm_num

/-- The H coverage thH = sk/(sk + pa) + (pa/(sk + pa))·exp(−(sk + pa)·u) − exp(−pa·u) satisfies d(thH)/du = sk·(1 − thH − exp(−pa·u)) − pa·thH, which is sticking on sites holding neither H nor D minus abstraction of H. -/
theorem h_coverage_satisfies_rate_equation (sk pa u thH : ℝ) (hsk : 0 < sk) (hpa : 0 < pa) (hu : 0 < u)
    (ethH : thH = sk / (sk + pa) + pa / (sk + pa) * exp ((-(sk + pa)) * u) - exp ((-pa) * u)) :
    deriv (fun u ↦ sk / (sk + pa) + pa / (sk + pa) * exp ((-(sk + pa)) * u) - exp ((-pa) * u)) u = sk * (1 - thH - exp ((-pa) * u)) - pa * thH := by
  subst ethH
  have hder : HasDerivAt (fun u ↦ sk / (sk + pa) + pa / (sk + pa) * exp ((-(sk + pa)) * u) - exp ((-pa) * u)) _ u :=
    ((((hasDerivAt_id' _).const_mul (-(sk + pa))).exp.const_mul (pa / (sk + pa))).const_add (sk / (sk + pa))).fun_sub ((hasDerivAt_id' _).const_mul (-pa)).exp
  rw [hder.deriv]
  field_simp
  ring

/-- The derivative of the H coverage with respect to u equals pa·[exp(−pa·u) − exp(−(sk + pa)·u)]. -/
theorem h_coverage_slope_is_difference_of_exponentials (sk pa u : ℝ) (hsk : 0 < sk) (hpa : 0 < pa) (hu : 0 < u) :
    deriv (fun u ↦ sk / (sk + pa) + pa / (sk + pa) * exp ((-(sk + pa)) * u) - exp ((-pa) * u)) u = pa * (exp ((-pa) * u) - exp ((-(sk + pa)) * u)) := by
  have hder : HasDerivAt (fun u ↦ sk / (sk + pa) + pa / (sk + pa) * exp ((-(sk + pa)) * u) - exp ((-pa) * u)) _ u :=
    ((((hasDerivAt_id' _).const_mul (-(sk + pa))).exp.const_mul (pa / (sk + pa))).const_add (sk / (sk + pa))).fun_sub ((hasDerivAt_id' _).const_mul (-pa)).exp
  rw [hder.deriv]
  field_simp
  ring

/-- For pd ≠ sk + ph and ampl = (ph − pd)/(sk + ph − pd), the total coverage thi = sk/(sk + ph) + ampl·exp(−pd·u) + (ph/(sk + ph) − ampl)·exp(−(sk + ph)·u) satisfies d(thi)/du = sk·(1 − thi) − ph·(thi − exp(−pd·u)) − pd·exp(−pd·u). The three terms of this rate equation are sticking, abstraction of H and abstraction of D. -/
theorem total_coverage_with_isotope_effect_satisfies_rate_equation (sk u pd ph ampl thi : ℝ) (hsk : 0 < sk) (hu : 0 < u) (hpd : 0 < pd) (hph : 0 < ph)
    (hne : sk + ph - pd ≠ 0) (eampl : ampl = (ph - pd) / (sk + ph - pd))
    (ethi : thi = sk / (sk + ph) + ampl * exp ((-pd) * u) + (ph / (sk + ph) - ampl) * exp ((-(sk + ph)) * u)) :
    deriv (fun u ↦ sk / (sk + ph) + (ph - pd) / (sk + ph - pd) * exp ((-pd) * u) + (ph / (sk + ph) - (ph - pd) / (sk + ph - pd)) * exp ((-(sk + ph)) * u)) u = sk * (1 - thi) - ph * (thi - exp ((-pd) * u)) - pd * exp ((-pd) * u) := by
  subst ethi eampl
  have hder : HasDerivAt (fun u ↦ sk / (sk + ph) + (ph - pd) / (sk + ph - pd) * exp ((-pd) * u) + (ph / (sk + ph) - (ph - pd) / (sk + ph - pd)) * exp ((-(sk + ph)) * u)) _ u :=
    ((((hasDerivAt_id' _).const_mul (-pd)).exp.const_mul ((ph - pd) / (sk + ph - pd))).const_add (sk / (sk + ph))).fun_add (((hasDerivAt_id' _).const_mul (-(sk + ph))).exp.const_mul (ph / (sk + ph) - (ph - pd) / (sk + ph - pd)))
  rw [hder.deriv]
  field_simp
  ring

end CoveragesOfADCoveredSurface
